import Mathlib

/-!
# Temperature sensitivity of ionisation and heating in a recombination-controlled glow

A weakly ionised, quasi-neutral glow burns in an ideal gas at constant pressure. Ionisation is balanced by electron-ion recombination; attachment and diffusive loss of charge are omitted. The temperature is tt, the electric field is fe, and pk is the pressure divided by Boltzmann's constant, so the gas number density is N = pk/tt, also written sN. The ionisation rate coefficient is assumed to be kz·exp(−cc·N/fe), also written sk, with constant prefactor kz and constant cc. The constant recombination coefficient is br, and the balanced electron density is N times the ionisation rate coefficient, divided by br. The constant mm is the product of electron mobility and N. The variable xx is the ionisation fraction, electron density divided by N.
-/

open Real

namespace TemperatureSensitivityOfIonisationAndHeating

/-- At fixed field and pressure, the balanced electron density has the logarithmic slope cc·N/fe − 1 with respect to temperature. -/
theorem electron_density_log_slope_in_temperature (tt fe cc pk kz br : ℝ) (htt : 0 < tt) (hfe : 0 < fe) (hcc : 0 < cc) (hpk : 0 < pk)
    (hkz : 0 < kz) (hbr : 0 < br) :
    tt * deriv (fun tt ↦ log (pk / tt * (kz * exp ((-cc) * (pk / tt) / fe)) / br)) tt = cc * pk / (tt * fe) - 1 := by
  have hder : HasDerivAt (fun tt ↦ log (pk / tt * (kz * exp ((-cc) * (pk / tt) / fe)) / br)) _ tt :=
    ((((hasDerivAt_const _ pk).fun_div (hasDerivAt_id' _) (by positivity)).fun_mul (((((hasDerivAt_const _ pk).fun_div (hasDerivAt_id' _) (by positivity)).const_mul (-cc)).div_const fe).exp.const_mul kz)).div_const br).log (by positivity)
  rw [hder.deriv]
  field_simp
  ring

/-- At fixed field and pressure, the electrical power density divided by the elementary charge, taken at the balanced electron density, has the logarithmic slope cc·N/fe with respect to temperature. -/
theorem heating_power_log_slope_in_temperature (tt fe cc pk kz mm br : ℝ) (htt : 0 < tt) (hfe : 0 < fe) (hcc : 0 < cc) (hpk : 0 < pk)
    (hkz : 0 < kz) (hmm : 0 < mm) (hbr : 0 < br) :
    tt * deriv (fun tt ↦ log (pk / tt * (kz * exp ((-cc) * (pk / tt) / fe)) / br * (mm / (pk / tt)) * fe ^ 2)) tt = cc * pk / (tt * fe) := by
  have hder : HasDerivAt (fun tt ↦ log (pk / tt * (kz * exp ((-cc) * (pk / tt) / fe)) / br * (mm / (pk / tt)) * fe ^ 2)) _ tt :=
    ((((((hasDerivAt_const _ pk).fun_div (hasDerivAt_id' _) (by positivity)).fun_mul (((((hasDerivAt_const _ pk).fun_div (hasDerivAt_id' _) (by positivity)).const_mul (-cc)).div_const fe).exp.const_mul kz)).div_const br).fun_mul ((hasDerivAt_const _ mm).fun_div ((hasDerivAt_const _ pk).fun_div (hasDerivAt_id' _) (by positivity)) (by positivity))).mul_const (fe ^ 2)).log (by positivity)
  rw [hder.deriv]
  field_simp
  ring

/-- At fixed temperature, field and pressure, the derivative of the net rate of change of the ionisation fraction with respect to that fraction, taken at the balance value sk/br, is minus the ionisation frequency sN·sk. -/
theorem ionisation_fraction_rate_derivative_at_balance (tt fe cc pk kz br sN sk : ℝ) (htt : 0 < tt) (hfe : 0 < fe) (hcc : 0 < cc) (hpk : 0 < pk)
    (hkz : 0 < kz) (hbr : 0 < br) (esN : sN = pk / tt)
    (esk : sk = kz * exp ((-cc) * sN / fe)) :
    deriv (fun xx ↦ pk / tt * xx * (kz * exp ((-cc) * (pk / tt) / fe) - br * xx)) (sk / br) = (-sN) * sk := by
  subst esk esN
  have hder : HasDerivAt (fun xx ↦ pk / tt * xx * (kz * exp ((-cc) * (pk / tt) / fe) - br * xx)) _ (kz * exp ((-cc) * (pk / tt) / fe) / br) :=
    ((hasDerivAt_id' _).const_mul (pk / tt)).fun_mul (((hasDerivAt_id' _).const_mul br).const_sub (kz * exp ((-cc) * (pk / tt) / fe)))
  rw [hder.deriv]
  field_simp
  ring

end TemperatureSensitivityOfIonisationAndHeating
